import Mathlib

/-!
# The nucleation theorem: slope of the nucleation rate and cluster size

A vapor nucleates steadily at fixed temperature T and supersaturation S; x = ln S. Clusters form an ideal mixture, gaining and losing single molecules under detailed balance.

First, clusters are removed at size 4. Sizes 1, 2, 3 gain molecules at rates b1·S, b2·S, b3·S and have surface free energies 0, g2, g3 in units of kT; these coefficients and energies are S-independent. Each of r1, r2, r3 is the saturated vapor density cₛ divided by that size's gain rate and equilibrium density. The nucleation rate is J = cₛ/(r1+r2+r3), and mean1 is the mean size weighted by r1, r2, r3.

Second, clusters are spheres with gain rate proportional to area and surface term th·(n^(2/3)−1) for n molecules, where th is surface tension times monomer surface area over kT. Here ns is the critical size and J₀ the Gaussian approximation to the rate.
-/

open Real

namespace TheNucleationTheoremSlopeOfThe

/-- For three growth steps, with x, b1, b2, b3, g2 and g3 positive, the derivative of ln(J/cₛ) = −ln(r1 + r2 + r3) with respect to x equals the weighted mean cluster size mean1 plus one. -/
theorem three_step_log_rate_slope_eq_mean_size_add_one (x b1 b2 b3 g2 g3 r1 r2 r3 mean1 : ℝ) (hx : 0 < x) (hb1 : 0 < b1) (hb2 : 0 < b2)
    (hb3 : 0 < b3) (hg2 : 0 < g2) (hg3 : 0 < g3) (er1 : r1 = exp ((-2) * x) / b1)
    (er2 : r2 = exp (g2 - 3 * x) / b2) (er3 : r3 = exp (g3 - 4 * x) / b3)
    (emean1 : mean1 = (r1 + 2 * r2 + 3 * r3) / (r1 + r2 + r3)) :
    deriv (fun x ↦ -log (exp ((-2) * x) / b1 + exp (g2 - 3 * x) / b2 + exp (g3 - 4 * x) / b3)) x = mean1 + 1 := by
  subst emean1 er3 er2 er1
  have hder : HasDerivAt (fun x ↦ -log (exp ((-2) * x) / b1 + exp (g2 - 3 * x) / b2 + exp (g3 - 4 * x) / b3)) _ x :=
    ((((((hasDerivAt_id' _).const_mul (-2)).exp.div_const b1).fun_add ((((hasDerivAt_id' _).const_mul 3).const_sub g2).exp.div_const b2)).fun_add ((((hasDerivAt_id' _).const_mul 4).const_sub g3).exp.div_const b3)).log (by positivity)).fun_neg
  rw [hder.deriv]
  field_simp
  ring

/-- For positive x and th, the derivative with respect to x of x + th − 4·th³/(27x²), which is ln J₀ for spherical droplets up to an additive constant, equals the critical size ns = (2·th/(3x))³ plus one. -/
theorem droplet_log_rate_slope_eq_critical_size_add_one (x th ns : ℝ) (hx : 0 < x) (hth : 0 < th) (ens : ns = (2 * th / (3 * x)) ^ 3) :
    deriv (fun x ↦ x + th - 4 * th ^ 3 / (27 * x ^ 2)) x = ns + 1 := by
  subst ens
  have hder : HasDerivAt (fun x ↦ x + th - 4 * th ^ 3 / (27 * x ^ 2)) _ x :=
    ((hasDerivAt_id' _).add_const th).fun_sub ((hasDerivAt_const _ (4 * th ^ 3)).fun_div (((hasDerivAt_id' _).fun_pow 2).const_mul 27) (by positivity))
  rw [hder.deriv]
  field_simp
  ring

end TheNucleationTheoremSlopeOfThe
